import Mathlib

/-!
# Donor emission and depletion width during a linear voltage ramp

A uniformly doped n-type semiconductor has donors (density Nd1) that hold at most one electron each, and fully ionised acceptors (density Na1). Holes are neglected. In neutral material, n is the electron density, ee the emission rate of a neutral donor and cc the capture coefficient of an ionised donor.

At a blocking contact, the band bending then rises linearly from zero. The depletion edge is abrupt and follows without delay. Depleted donors emit at the constant rate ee, without capture. Here z is time divided by the ramp duration, and eta is ee times the ramp duration. The ratio r is the net space-charge density with all donors ionised divided by that of freshly depleted material. The squared depletion width is v, in units of its value immediately after a sudden step to the final band bending, before any depleted donor emits.
-/

open Real

namespace DonorEmissionAndDepletionWidthDuring

/-- In neutral material, the derivative of the net rate (emission minus capture) with respect to the electron density n is −(ee + cc·(2n + Na1)). -/
theorem deriv_net_emission_rate_wrt_electron_density (n ee cc Nd1 Na1 : ℝ) (hn : 0 < n) (hee : 0 < ee) (hcc : 0 < cc) (hNd1 : 0 < Nd1)
    (hNa1 : 0 < Na1) :
    deriv (fun n ↦ ee * (Nd1 - Na1 - n) - cc * n * (n + Na1)) n = -(ee + cc * (2 * n + Na1)) := by
  have hder : HasDerivAt (fun n ↦ ee * (Nd1 - Na1 - n) - cc * n * (n + Na1)) _ n :=
    (((hasDerivAt_id' _).const_sub (Nd1 - Na1)).const_mul ee).fun_sub (((hasDerivAt_id' _).const_mul cc).fun_mul ((hasDerivAt_id' _).add_const Na1))
  rw [hder.deriv]
  ring

/-- The given closed form for the scaled squared depletion width v satisfies the linear differential equation dv/dz + r·eta·v = 1 + eta·z. -/
theorem scaled_squared_width_satisfies_ramp_equation (z eta r v : ℝ) (hz : 0 < z) (heta : 0 < eta) (hr : 0 < r)
    (ev : v = z / r + (r - 1) / (r ^ 2 * eta) * (1 - exp ((-r) * eta * z))) :
    deriv (fun z ↦ z / r + (r - 1) / (r ^ 2 * eta) * (1 - exp ((-r) * eta * z))) z + r * eta * v = 1 + eta * z := by
  subst ev
  have hder : HasDerivAt (fun z ↦ z / r + (r - 1) / (r ^ 2 * eta) * (1 - exp ((-r) * eta * z))) _ z :=
    ((hasDerivAt_id' _).div_const r).fun_add ((((hasDerivAt_id' _).const_mul ((-r) * eta)).exp.const_sub 1).const_mul ((r - 1) / (r ^ 2 * eta)))
  rw [hder.deriv]
  field_simp
  ring

/-- The closed form for the scaled squared depletion width is zero at the start of the ramp, z = 0. -/
theorem scaled_squared_width_zero_at_ramp_start (eta r : ℝ) (heta : 0 < eta) (hr : 0 < r) :
    0 / r + (r - 1) / (r ^ 2 * eta) * (1 - exp ((-r) * eta * 0)) = 0 := by
  norm_num

end DonorEmissionAndDepletionWidthDuring
